import Mathlib

/-!
# Sensitivity of the probed depth in electrochemical C–V profiling to contact area and dissolution valence

Electrochemical capacitance–voltage profiling alternates anodic dissolution of a semiconductor with a capacitance measurement through one planar electrolyte contact of area As. All the etch charge Q dissolves material, at zs elementary charges per formula unit. Molar mass M, density ρ and permittivity ε are uniform, and the material is fully depleted to a width W and neutral beyond.

By Faraday's law the etched depth is W_r = ka/(zs·As), where ka = MQ/(Fρ) and F is the Faraday constant. The depletion width is W = kb·As, where kb = ε/C and C is the depletion capacitance. The probed depth below the original surface is x = W_r + W, and the ratio u = W_r/W equals ka/(zs·kb·As²). The quantities As, zs, ka and kb are positive. Derivatives are taken at fixed Q and C, hence at fixed ka and kb; log is the natural logarithm.
-/

open Real

namespace SensitivityOfTheProbedDepthIn

/-- At fixed etch charge, depletion capacitance and dissolution valence, the logarithmic sensitivity of the inferred depth x to the contact area is As·∂(ln x)/∂As = (1 − u)/(1 + u), where u is the ratio of etched depth to depletion width. -/
theorem log_sensitivity_of_depth_to_contact_area (As zs ka kb : ℝ) (hAs : 0 < As) (hzs : 0 < zs) (hka : 0 < ka) (hkb : 0 < kb) :
    As * deriv (fun As ↦ log (ka / (zs * As) + kb * As)) As = (1 - ka / (zs * kb * As ^ 2)) / (1 + ka / (zs * kb * As ^ 2)) := by
  have hder : HasDerivAt (fun As ↦ log (ka / (zs * As) + kb * As)) _ As :=
    (((hasDerivAt_const _ ka).fun_div ((hasDerivAt_id' _).const_mul zs) (by positivity)).fun_add ((hasDerivAt_id' _).const_mul kb)).log (by positivity)
  rw [hder.deriv]
  field_simp
  ring

/-- At fixed etch charge, depletion capacitance and contact area, the logarithmic sensitivity of the inferred depth x to the dissolution valence is zs·∂(ln x)/∂zs = −u/(1 + u), where u is the ratio of etched depth to depletion width. -/
theorem log_sensitivity_of_depth_to_dissolution_valence (As zs ka kb : ℝ) (hAs : 0 < As) (hzs : 0 < zs) (hka : 0 < ka) (hkb : 0 < kb) :
    zs * deriv (fun zs ↦ log (ka / (zs * As) + kb * As)) zs = (-(ka / (zs * kb * As ^ 2))) / (1 + ka / (zs * kb * As ^ 2)) := by
  have hder : HasDerivAt (fun zs ↦ log (ka / (zs * As) + kb * As)) _ zs :=
    (((hasDerivAt_const _ ka).fun_div ((hasDerivAt_id' _).mul_const As) (by positivity)).add_const (kb * As)).log (by positivity)
  rw [hder.deriv]
  field_simp
  ring

end SensitivityOfTheProbedDepthIn
